import Mathlib

/-!
# Boundary values of the concentration slope at a mask edge

Silicon fills the half-space y > 0 and is initially free of dopant. From time zero, a source holds the surface concentration at a constant value Cs on the window x > 0, while a mask on x < 0 lets no dopant pass. The dopant diffuses with the constant diffusivity D. Let u be the Laplace transform of the concentration over time, multiplied by s/Cs, where s > 0 is the transform variable. The theorems concern the slope v = ∂u/∂x, given by v = √(k/π) · exp(−k r) · sin(th/2) / √r. Here k = √(s/D), r is the distance from the mask edge, and th is the polar angle about the edge, with th = 0 on the window and th = π on the mask.
-/

open Real

namespace BoundaryValuesOfTheConcentrationSlope

/-- On the window, at any distance r > 0 from the mask edge, the slope v is zero. -/
theorem slope_eq_zero_on_window (k r : ℝ) (hk : 0 < k) (hr : 0 < r) :
    √(k / π) * exp ((-k) * r) * sin (0 / 2) / √r = 0 := by
  norm_num

/-- On the mask, at any distance r > 0 from its edge, the derivative of the slope v with respect to the polar angle th is zero. -/
theorem angular_deriv_of_slope_eq_zero_on_mask (k r : ℝ) (hk : 0 < k) (hr : 0 < r) :
    deriv (fun th ↦ √(k / π) * exp ((-k) * r) * sin (th / 2) / √r) π = 0 := by
  have hder : HasDerivAt (fun th ↦ √(k / π) * exp ((-k) * r) * sin (th / 2) / √r) _ π :=
    (((hasDerivAt_id' _).div_const 2).sin.const_mul (√(k / π) * exp ((-k) * r))).div_const (√r)
  rw [hder.deriv]
  norm_num

end BoundaryValuesOfTheConcentrationSlope
